import Mathlib

/-!
# Extraction of a silicate unit by a ceria particle: competing rupture of two links under load

A ceria particle pulls with force Fs on a silicate unit of a glass through a Ce–O–Si link; a Si–O–Si link retains the unit. The links break independently and irreversibly at Bell rates k1·exp(bt·Fs·x1) (Ce–O–Si) and k2·exp(bt·Fs·x2) (Si–O–Si), where k1, k2 are zero-force rates, x1, x2 activation lengths, and bt = 1/(k_B·T). LS is the total rate. Extraction means the retaining link breaks first; at constant force its probability, that link's share of LS, is pS (also written q).

In a model phosphosilicate glass, a fraction ph of the units is weakened: k2 is multiplied by gs, giving extraction probability pWS (also qW). Each extraction exposes a new unit, weakened with probability ph. The extraction probability is taken to be (1−ph)·q + ph·qW on a fresh surface and the reciprocal of (1−ph)/q + ph/qW on a steadily polished one.
-/

open Real

namespace ExtractionOfASilicateUnitBy

/-- The derivative of the constant-force extraction probability pS with respect to the force is bt·(x2 − x1)·pS·(1 − pS). -/
theorem extraction_probability_force_derivative (k1 k2 x1 x2 bt Fs pS : ℝ) (hk1 : 0 < k1) (hk2 : 0 < k2) (hx1 : 0 < x1) (hx2 : 0 < x2)
    (hbt : 0 < bt) (hFs : 0 < Fs) (epS : pS = 1 / (1 + k1 / k2 * exp (bt * Fs * (x1 - x2)))) :
    deriv (fun Fs ↦ 1 / (1 + k1 / k2 * exp (bt * Fs * (x1 - x2)))) Fs = bt * (x2 - x1) * pS * (1 - pS) := by
  subst epS
  have hder : HasDerivAt (fun Fs ↦ 1 / (1 + k1 / k2 * exp (bt * Fs * (x1 - x2)))) _ Fs :=
    (hasDerivAt_const _ 1).fun_div (((((hasDerivAt_id' _).const_mul bt).mul_const (x1 - x2)).exp.const_mul (k1 / k2)).const_add 1) (by positivity)
  rw [hder.deriv]
  field_simp
  ring

/-- The sum over the two links of k·(exp(bt·Fs·x) − 1)/(bt·x), with k and x each link's zero-force rate and activation length, has the total rupture rate LS as its derivative with respect to the force. -/
theorem force_derivative_of_integrated_rate_eq_total_rate (k1 k2 x1 x2 bt Fs LS : ℝ) (hk1 : 0 < k1) (hk2 : 0 < k2) (hx1 : 0 < x1) (hx2 : 0 < x2)
    (hbt : 0 < bt) (hFs : 0 < Fs)
    (eLS : LS = k1 * exp (bt * Fs * x1) + k2 * exp (bt * Fs * x2)) :
    deriv (fun Fs ↦ k1 * (exp (bt * Fs * x1) - 1) / (bt * x1) + k2 * (exp (bt * Fs * x2) - 1) / (bt * x2)) Fs = LS := by
  subst eLS
  have hder : HasDerivAt (fun Fs ↦ k1 * (exp (bt * Fs * x1) - 1) / (bt * x1) + k2 * (exp (bt * Fs * x2) - 1) / (bt * x2)) _ Fs :=
    ((((((hasDerivAt_id' _).const_mul bt).mul_const x1).exp.sub_const 1).const_mul k1).div_const (bt * x1)).fun_add ((((((hasDerivAt_id' _).const_mul bt).mul_const x2).exp.sub_const 1).const_mul k2).div_const (bt * x2))
  rw [hder.deriv]
  field_simp

/-- At constant force, the reciprocal extraction probability of the steadily polished surface, (1 − ph)/pS + ph/pWS, equals 1 + (k1/k_eff)·exp(bt·Fs·(x1 − x2)). Here k_eff is the weighted harmonic mean of the two retaining-link rates: 1/k_eff = (1 − ph)/k2 + ph/(gs·k2). -/
theorem steady_surface_inverse_probability_via_harmonic_mean_rate (ph k1 k2 x1 x2 bt Fs gs pS pWS : ℝ) (hph : 0 < ph) (hk1 : 0 < k1) (hk2 : 0 < k2)
    (hx1 : 0 < x1) (hx2 : 0 < x2) (hbt : 0 < bt) (hFs : 0 < Fs) (hgs : 0 < gs)
    (epS : pS = 1 / (1 + k1 / k2 * exp (bt * Fs * (x1 - x2))))
    (epWS : pWS = 1 / (1 + k1 / (gs * k2) * exp (bt * Fs * (x1 - x2)))) :
    (1 - ph) / pS + ph / pWS = 1 + k1 * ((1 - ph) / k2 + ph / (gs * k2)) * exp (bt * Fs * (x1 - x2)) := by
  subst epWS epS
  field_simp
  ring

/-- If a weakened unit is extracted with probability qW = gs·q/(1 + (gs − 1)·q), the extraction probability of the fresh surface divided by that of an ordinary unit is 1 + ph·(gs − 1)·(1 − q)/(1 + (gs − 1)·q). -/
theorem fresh_surface_extraction_gain (ph q gs qW : ℝ) (hph : 0 < ph) (hq : 0 < q) (hgs : 0 < gs) (hne : 1 + (gs - 1) * q ≠ 0)
    (eqW : qW = gs * q / (1 + (gs - 1) * q)) :
    ((1 - ph) * q + ph * qW) / q = 1 + ph * (gs - 1) * (1 - q) / (1 + (gs - 1) * q) := by
  subst eqW
  grind

/-- If a weakened unit is extracted with probability qW = gs·q/(1 + (gs − 1)·q), the extraction probability of the steadily polished surface divided by that of an ordinary unit is 1/(1 − ph·(1 − 1/gs)·(1 − q)), provided the denominators are nonzero. -/
theorem steady_surface_extraction_gain (ph q gs qW : ℝ) (hph : 0 < ph) (hq : 0 < q) (hgs : 0 < gs) (hne : 1 + (gs - 1) * q ≠ 0)
    (hne1 : q * ((1 - ph) / q + ph / qW) ≠ 0) (hne2 : qW ≠ 0)
    (hne3 : 1 - ph * (1 - 1 / gs) * (1 - q) ≠ 0) (eqW : qW = gs * q / (1 + (gs - 1) * q)) :
    1 / (q * ((1 - ph) / q + ph / qW)) = 1 / (1 - ph * (1 - 1 / gs) * (1 - q)) := by
  subst eqW
  field_simp
  ring

end ExtractionOfASilicateUnitBy
